import Mathlib

/-!
# The aspect-ratio limit on the bit rate of unrepeated RC wiring

A link of length Ls consists of straight, individually screened wires of resistivity rs and total conductor cross-section As. The wires are geometrically similar, so they share the capacitance per length cs, which is independent of size. With no inductance, no repeaters and a resistance-free return, a wire of total resistance R and capacitance C has the highest bit rate Ks/(RC); the constant Ks is fixed by the required eye opening. Ns is the number of equal wires, sc a scale factor for all dimensions, and w the fraction of As given to one of two conductors. For coaxial wires, kp is the ratio of screen radius to wire radius, es the dielectric's absolute permittivity, and Ss the total cross-section of a hexagonal array with touching, vanishingly thin screens. ls is the inductance per length omitted from the model; log is the natural logarithm.
-/

open Real

namespace TheAspectRatioLimitOnThe

/-- The bit rates of two wires with cross-sections w·As and (1 − w)·As add up to Ks·As/(rs·cs·Ls²), whatever the fraction w. -/
theorem total_rate_of_two_unequal_wires (Ks As Ls rs cs w : ℝ) (hKs : 0 < Ks) (hAs : 0 < As) (hLs : 0 < Ls) (hrs : 0 < rs)
    (hcs : 0 < cs) (hw : 0 < w) (hne : rs * Ls / ((1 - w) * As) * (cs * Ls) ≠ 0)
    (hne1 : (1 - w) * As ≠ 0) :
    Ks / (rs * Ls / (w * As) * (cs * Ls)) + Ks / (rs * Ls / ((1 - w) * As) * (cs * Ls)) = Ks * As / (rs * cs * Ls ^ 2) := by
  field_simp
  ring

/-- Ns equal wires, each of cross-section As/Ns, have the total bit rate Ks·As/(rs·cs·Ls²), which does not depend on Ns. -/
theorem total_rate_independent_of_number_of_wires (Ks As Ls rs cs Ns : ℝ) (hKs : 0 < Ks) (hAs : 0 < As) (hLs : 0 < Ls) (hrs : 0 < rs)
    (hcs : 0 < cs) (hNs : 0 < Ns) :
    Ns * Ks / (rs * Ls / (As / Ns) * (cs * Ls)) = Ks * As / (rs * cs * Ls ^ 2) := by
  field_simp

/-- When the length is multiplied by sc and the conductor cross-section by sc², at unchanged capacitance per length, the total bit rate of Ns equal wires remains Ks·As/(rs·cs·Ls²). -/
theorem total_rate_invariant_under_uniform_scaling (Ks As Ls rs cs Ns sc : ℝ) (hKs : 0 < Ks) (hAs : 0 < As) (hLs : 0 < Ls) (hrs : 0 < rs)
    (hcs : 0 < cs) (hNs : 0 < Ns) (hsc : 0 < sc) :
    Ns * Ks / (rs * sc * Ls / (sc ^ 2 * As / Ns) * (cs * sc * Ls)) = Ks * As / (rs * cs * Ls ^ 2) := by
  field_simp

/-- For a wire of cross-section w·As and a return conductor of cross-section (1 − w)·As with the same resistivity, the resistances per length add up to rs/(w·(1 − w)·As). -/
theorem resistance_per_length_with_return_conductor (As rs w : ℝ) (hAs : 0 < As) (hrs : 0 < rs) (hw : 0 < w) (hne : (1 - w) * As ≠ 0)
    (hne1 : w * (1 - w) * As ≠ 0) :
    rs / (w * As) + rs / ((1 - w) * As) = rs / (w * (1 - w) * As) := by
  grind

/-- With the conductor cross-section Ss·π/(2√3·kp²) of the hexagonal array and the coaxial capacitance per length 2π·es/log kp, the total bit rate equals Ks·Ss·log kp/(4√3·rs·es·kp²·Ls²). -/
theorem total_rate_of_hexagonal_coaxial_array (Ks Ls rs es Ss kp : ℝ) (hKs : 0 < Ks) (hLs : 0 < Ls) (hrs : 0 < rs) (hes : 0 < es)
    (hSs : 0 < Ss) (hkp : 0 < kp) (hne : rs * (2 * π * es / log kp) * Ls ^ 2 ≠ 0)
    (hne1 : log kp ≠ 0) :
    Ks * (Ss * π / (2 * √3 * kp ^ 2)) / (rs * (2 * π * es / log kp) * Ls ^ 2) = Ks * log kp * Ss / (4 * √3 * rs * es * kp ^ 2 * Ls ^ 2) := by
  field_simp
  ring

/-- For kp > 0, the shape factor (log kp)/kp² in the rate of the array has the derivative (1 − 2·log kp)/kp³ with respect to kp. -/
theorem derivative_of_coaxial_shape_factor (kp : ℝ) (hkp : 0 < kp) :
    deriv (fun kp ↦ log kp / kp ^ 2) kp = (1 - 2 * log kp) / kp ^ 3 := by
  have hder : HasDerivAt (fun kp ↦ log kp / kp ^ 2) _ kp :=
    ((hasDerivAt_id' _).log (by positivity)).fun_div ((hasDerivAt_id' _).fun_pow 2) (by positivity)
  rw [hder.deriv]
  field_simp
  ring

/-- For one of Ns equal wires, with resistance per length r = rs·Ns/As, take the fundamental angular frequency ω = π·Ks/(r·cs·Ls²) of alternating ones and zeros at the highest bit rate. The ratio ω·ls/r of inductive reactance to resistance then equals (π·Ks·ls/(rs²·cs))·(As/(Ns·Ls))². -/
theorem ratio_of_inductive_reactance_to_resistance (Ks As Ls rs cs Ns ls : ℝ) (hKs : 0 < Ks) (hAs : 0 < As) (hLs : 0 < Ls) (hrs : 0 < rs)
    (hcs : 0 < cs) (hNs : 0 < Ns) (hls : 0 < ls) :
    π * Ks / (rs * Ns / As * cs * Ls ^ 2) * ls / (rs * Ns / As) = π * Ks * ls / (rs ^ 2 * cs) * (As / (Ns * Ls)) ^ 2 := by
  field_simp

end TheAspectRatioLimitOnThe
